import Mathlib

/-!
# Solute partitioning at a fast solidification front in a concentrated binary alloy

A planar front solidifies a binary alloy at speed V. A solid layer of thickness λ takes in liquid unselectively and trades atoms with it by site exchange. Both phases have equal atomic density and mix ideally; site occupations are independent and exchange rates constant.

x is the solute atomic fraction in the liquid at the front. v = V/V_D, where the diffusive speed V_D is λ times the per-pair rate of exchanges moving solute into the liquid. Ke is the reverse rate divided by that rate, and b = 1−(1−Ke)x. s = V_D·t/λ is scaled time; y0 and ys are the layer's solute fractions at scaled times 0 and s. k = (v+Ke)/(v+b) is the steady-state partition coefficient, so kx is the steady solid's solute fraction. q = (v+Ke)/(v+1) is the dilute continuous-growth law.
-/

open Real

namespace SolutePartitioningAtAFastSolidification

/-- At fixed liquid composition, the layer composition ys = kx + (y0 − kx)·exp(−(v + b)s) satisfies the solute balance. Its derivative with respect to s equals the intake vx, minus the solute v·ys left behind in the solid, minus the scaled exchange flux ys(1 − x) − Ke·x(1 − ys). -/
theorem exponential_relaxation_solves_layer_solute_balance (v Ke x s y0 b k ys : ℝ) (hv : 0 < v) (hKe : 0 < Ke) (hx : 0 < x) (hs : 0 < s)
    (hy0 : 0 < y0) (hne : v + b ≠ 0) (hne1 : v + (1 - (1 - Ke) * x) ≠ 0)
    (eb : b = 1 - (1 - Ke) * x) (ek : k = (v + Ke) / (v + b))
    (eys : ys = k * x + (y0 - k * x) * exp ((-(v + b)) * s)) :
    deriv (fun s ↦ (v + Ke) / (v + (1 - (1 - Ke) * x)) * x + (y0 - (v + Ke) / (v + (1 - (1 - Ke) * x)) * x) * exp ((-(v + (1 - (1 - Ke) * x))) * s)) s = v * x - v * ys - (ys * (1 - x) - Ke * x * (1 - ys)) := by
  subst eys ek eb
  have hder : HasDerivAt (fun s ↦ (v + Ke) / (v + (1 - (1 - Ke) * x)) * x + (y0 - (v + Ke) / (v + (1 - (1 - Ke) * x)) * x) * exp ((-(v + (1 - (1 - Ke) * x))) * s)) _ s :=
    (((hasDerivAt_id' _).const_mul (-(v + (1 - (1 - Ke) * x)))).exp.const_mul (y0 - (v + Ke) / (v + (1 - (1 - Ke) * x)) * x)).const_add ((v + Ke) / (v + (1 - (1 - Ke) * x)) * x)
  rw [hder.deriv]
  field_simp
  ring

/-- The difference between complete trapping (k = 1) and the partition coefficient is 1 − k = (1 − Ke)(1 − x)/(v + b). -/
theorem one_minus_partition_coefficient (v Ke x b k : ℝ) (hv : 0 < v) (hKe : 0 < Ke) (hx : 0 < x) (hne : v + b ≠ 0)
    (eb : b = 1 - (1 - Ke) * x) (ek : k = (v + Ke) / (v + b)) :
    1 - k = (1 - Ke) * (1 - x) / (v + b) := by
  subst ek eb
  field_simp
  ring

/-- At fixed Ke and x, the derivative of the partition coefficient with respect to the scaled speed v is (1 − Ke)(1 − x)/(v + b)². -/
theorem partition_coefficient_derivative_in_scaled_speed (v Ke x b : ℝ) (hv : 0 < v) (hKe : 0 < Ke) (hx : 0 < x)
    (hne : v + (1 - (1 - Ke) * x) ≠ 0) (hne1 : (v + b) ^ 2 ≠ 0) (eb : b = 1 - (1 - Ke) * x) :
    deriv (fun v ↦ (v + Ke) / (v + (1 - (1 - Ke) * x))) v = (1 - Ke) * (1 - x) / (v + b) ^ 2 := by
  subst eb
  have hder : HasDerivAt (fun v ↦ (v + Ke) / (v + (1 - (1 - Ke) * x))) _ v :=
    ((hasDerivAt_id' _).add_const Ke).fun_div ((hasDerivAt_id' _).add_const (1 - (1 - Ke) * x)) hne
  rw [hder.deriv]
  ring

/-- At fixed Ke and v, the derivative of the partition coefficient with respect to the liquid solute fraction x is (1 − Ke)(v + Ke)/(v + b)². -/
theorem partition_coefficient_derivative_in_liquid_composition (v Ke x b : ℝ) (hv : 0 < v) (hKe : 0 < Ke) (hx : 0 < x)
    (hne : v + (1 - (1 - Ke) * x) ≠ 0) (hne1 : (v + b) ^ 2 ≠ 0) (eb : b = 1 - (1 - Ke) * x) :
    deriv (fun x ↦ (v + Ke) / (v + (1 - (1 - Ke) * x))) x = (1 - Ke) * (v + Ke) / (v + b) ^ 2 := by
  subst eb
  have hder : HasDerivAt (fun x ↦ (v + Ke) / (v + (1 - (1 - Ke) * x))) _ x :=
    (hasDerivAt_const _ (v + Ke)).fun_div ((((hasDerivAt_id' _).const_mul (1 - Ke)).const_sub 1).const_add v) hne
  rw [hder.deriv]
  ring

/-- The partition coefficient k equals the dilute law with two replacements made together: Ke becomes Ke/b, and v becomes v/b, which corresponds to the diffusive speed b·V_D. -/
theorem partition_coefficient_has_dilute_form_with_rescaled_parameters (v Ke x b k : ℝ) (hv : 0 < v) (hKe : 0 < Ke) (hx : 0 < x) (hne : v + b ≠ 0)
    (hne1 : v / b + 1 ≠ 0) (hne2 : b ≠ 0) (eb : b = 1 - (1 - Ke) * x)
    (ek : k = (v + Ke) / (v + b)) :
    (v / b + Ke / b) / (v / b + 1) = k := by
  subst ek eb
  field_simp

/-- The ratio (1 − kx)/(1 − x) of the solvent fractions in the steady solid and in the liquid equals (v + 1)/(v + b). -/
theorem solvent_partition_coefficient (v Ke x b k : ℝ) (hv : 0 < v) (hKe : 0 < Ke) (hx : 0 < x) (hne : v + b ≠ 0)
    (hne1 : 1 - x ≠ 0) (eb : b = 1 - (1 - Ke) * x) (ek : k = (v + Ke) / (v + b)) :
    (1 - k * x) / (1 - x) = (v + 1) / (v + b) := by
  subst ek eb
  field_simp
  ring

/-- The ratio k(1 − x)/(1 − kx) of the solute odds in the steady solid and in the liquid equals the dilute law (v + Ke)/(v + 1), which does not contain the liquid composition. -/
theorem solute_odds_ratio_equals_dilute_law (v Ke x b k : ℝ) (hv : 0 < v) (hKe : 0 < Ke) (hx : 0 < x) (hne : v + b ≠ 0)
    (hne1 : 1 - k * x ≠ 0) (eb : b = 1 - (1 - Ke) * x) (ek : k = (v + Ke) / (v + b)) :
    k * (1 - x) / (1 - k * x) = (v + Ke) / (v + 1) := by
  subst ek eb
  grind

/-- The partition coefficient equals the solid's solute fraction plus the dilute value q times the solid's solvent fraction: k = kx + q(1 − kx). -/
theorem partition_coefficient_in_terms_of_solid_composition (v Ke x b k q : ℝ) (hv : 0 < v) (hKe : 0 < Ke) (hx : 0 < x) (hne : v + b ≠ 0)
    (eb : b = 1 - (1 - Ke) * x) (ek : k = (v + Ke) / (v + b)) (eq : q = (v + Ke) / (v + 1)) :
    k * x + q * (1 - k * x) = k := by
  subst eq ek eb
  field_simp
  ring

end SolutePartitioningAtAFastSolidification
